import Mathlib

/-!
# Thermionic-field emission through a triangular barrier: identities of the imaginary-time path

Independent electrons pass from a metal into a semiconductor with one parabolic band, through the barrier U(x) = φ_B − qFx; the field F is uniform and there is no image potential. For weak coupling and Boltzmann occupation, the current is proportional to N_C·exp(−βφ_B + S), where N_C is the effective density of states and S = (qFħ)²β³/(24m). The stationary path in imaginary time is x_c(τ) = qFτ(βħ − τ)/(2m). For large S, electrons cross mainly at the depth Δ* = (qFħβ)²/(8m) below the barrier top.

Symbols: mm is the band mass m, hb is ħ, bt is β = 1/kT, ff is the force qF (elementary charge times field), ph is the barrier height φ_B (an energy above the metal Fermi level), tau is the imaginary time τ, Ss is S, and gg is γ = √(φ_B/Δ*).
-/

open Real

namespace ThermionicFieldEmissionThroughATriangular

/-- The factor m/(πħ²β) from spin and transverse motion, times the free-particle factor √(m/(2πħ²β)), equals the effective density of states N_C = 2(m/(2πħ²β))^(3/2). -/
theorem prefactors_multiply_to_effective_density_of_states (mm hb bt : ℝ) (hmm : 0 < mm) (hhb : 0 < hb) (hbt : 0 < bt) :
    mm / (π * hb ^ 2 * bt) * √(mm / (2 * π * hb ^ 2 * bt)) = 2 * (√(mm / (2 * π * hb ^ 2 * bt))) ^ 3 := by
  grind

/-- Along the path x_c(τ), the quantity U(x_c) − (m/2)(dx_c/dτ)² has the value φ_B − (qFħβ)²/(8m) = φ_B − Δ*, independent of τ. -/
theorem energy_constant_along_stationary_path (tau ff mm hb bt ph : ℝ) (htau : 0 < tau) (hff : 0 < ff) (hmm : 0 < mm) (hhb : 0 < hb)
    (hbt : 0 < bt) (hph : 0 < ph) :
    ph - ff * ff * tau * (bt * hb - tau) / (2 * mm) - mm / 2 * (deriv (fun tau ↦ ff * tau * (bt * hb - tau) / (2 * mm)) tau) ^ 2 = ph - (hb * ff * bt) ^ 2 / (8 * mm) := by
  have hder : HasDerivAt (fun tau ↦ ff * tau * (bt * hb - tau) / (2 * mm)) _ tau :=
    (((hasDerivAt_id' _).const_mul ff).fun_mul ((hasDerivAt_id' _).const_sub (bt * hb))).div_const (2 * mm)
  rw [hder.deriv]
  field_simp
  ring

/-- At the imaginary time τ = βħ/2, the path x_c is at the distance qFħ²β²/(8m) from the interface. -/
theorem stationary_path_position_at_half_period (ff mm hb bt : ℝ) (hff : 0 < ff) (hmm : 0 < mm) (hhb : 0 < hb) (hbt : 0 < bt) :
    ff * (bt * hb / 2) * (bt * hb - bt * hb / 2) / (2 * mm) = ff * hb ^ 2 * bt ^ 2 / (8 * mm) := by
  ring

/-- The expression −aβφ_B + S((1 + a)³ − 1), the exponent in a bound with parameter a on the error of Boltzmann statistics, equals −S(γ − 1)²(2γ + 1) when a = γ − 1 and βφ_B = 3Sγ² are substituted. -/
theorem boltzmann_error_exponent_at_gamma_minus_one (gg Ss : ℝ) (hgg : 0 < gg) (hSs : 0 < Ss) :
    (-(gg - 1)) * 3 * Ss * gg ^ 2 + Ss * ((1 + (gg - 1)) ^ 3 - 1) = (-Ss) * (gg - 1) ^ 2 * (2 * gg + 1) := by
  ring

/-- At the force qF = √(8mφ_B)/(βħ), for which Δ* = φ_B, the exponent −βφ_B + S equals −2βφ_B/3. -/
theorem current_exponent_when_dominant_energy_at_fermi_level (mm hb bt ph : ℝ) (hmm : 0 < mm) (hhb : 0 < hb) (hbt : 0 < bt) (hph : 0 < ph) :
    (-bt) * ph + (hb * (√(8 * mm * ph) / (bt * hb))) ^ 2 * bt ^ 3 / (24 * mm) = (-2) * bt * ph / 3 := by
  field_simp
  rw [Real.sq_sqrt (by positivity)]
  ring

end ThermionicFieldEmissionThroughATriangular
